import Mathlib

/-!
# Explicit temperature update at a convectively cooled wall surface

A plane metal wall with conductivity ks and heat capacity per volume Cs is cooled at its surface by a liquid at temperature Tf, with heat transfer coefficient hs. The wall is divided by nodes with spacing ds, and temperatures advance in explicit time steps dts. In the first theorem a node lies on the surface and represents a half-cell of thickness ds/2; T0 is its temperature and T1 that of the next node inward, both at the start of the step. In the second theorem the first node lies at the centre of a full cell, at depth ds/2. The Biot number of one cell is Bq = hs·ds/ks, and the grid Fourier number is Fs = ks·dts/(Cs·ds²). All material constants, ds, dts and the temperatures are taken as positive.
-/

open Real

namespace ExplicitTemperatureUpdateAtAConvectively

/-- The new surface temperature given by the explicit heat balance of the half-cell equals a sum of T0, T1 and Tf with the weights 1 − 2·Fs·(1 + Bq), 2·Fs and 2·Fs·Bq. -/
theorem surface_half_cell_update_eq_weighted_sum (ds dts ks Cs hs T0 T1 Tf Bq Fs : ℝ) (hds : 0 < ds) (hdts : 0 < dts) (hks : 0 < ks)
    (hCs : 0 < Cs) (hhs : 0 < hs) (hT0 : 0 < T0) (hT1 : 0 < T1) (hTf : 0 < Tf)
    (eBq : Bq = hs * ds / ks) (eFs : Fs = ks * dts / (Cs * ds ^ 2)) :
    T0 + dts / (Cs * ds / 2) * (ks * (T1 - T0) / ds + hs * (Tf - T0)) = (1 - 2 * Fs * (1 + Bq)) * T0 + 2 * Fs * T1 + 2 * Fs * Bq * Tf := by
  subst eFs eBq
  field_simp
  ring

/-- The conductance per area of a metal layer of thickness ds/2 in series with the surface film equals (ks/ds)·2·Bq/(2 + Bq). -/
theorem series_conductance_half_cell_and_film (ds ks hs Bq : ℝ) (hds : 0 < ds) (hks : 0 < ks) (hhs : 0 < hs) (eBq : Bq = hs * ds / ks) :
    1 / (1 / hs + ds / (2 * ks)) = ks / ds * 2 * Bq / (2 + Bq) := by
  subst eBq
  field_simp

end ExplicitTemperatureUpdateAtAConvectively
